import Mathlib

/-!
# Temperature dependence of the lower flammability limit of acetone vapour

Acetone vapour in air burns completely and adiabatically at a fixed pressure. A mixture at the lower flammability limit is assumed to reach a limit flame temperature f that is independent of its initial temperature a; b is a reference initial temperature. All temperatures are absolute. Cm is the constant-pressure heat capacity per mole of unburned mixture, assumed independent of temperature and composition. qf is the heat released per mole of vapour reacting at constant pressure at temperature f. Lx is the lower limit at a, as a mole fraction of vapour.

The enthalpy balance Cm·(f − a) = Lx·qf gives the limit Cm·(f − a)/qf at a, and likewise Cm·(f − b)/qf at b. The theorems take these expressions as given, with a, b, f, Cm and qf positive and f ≠ b.
-/

open Real

namespace TemperatureDependenceOfTheLowerFlammability

/-- If the lower limit at initial temperature a is Lx = Cm·(f − a)/qf, its ratio to the limit at the reference temperature b is 1 − (a − b)/(f − b), independent of Cm and qf. -/
theorem lower_limit_ratio_linear_in_temperature (a b f Cm qf Lx : ℝ) (ha : 0 < a) (hb : 0 < b) (hf : 0 < f) (hCm : 0 < Cm) (hqf : 0 < qf)
    (hne : Cm * (f - b) / qf ≠ 0) (hne1 : f - b ≠ 0) (eLx : Lx = Cm * (f - a) / qf) :
    Lx / (Cm * (f - b) / qf) = 1 - (a - b) / (f - b) := by
  subst eLx
  field_simp
  ring

/-- The derivative of the lower limit Cm·(f − a)/qf with respect to the initial temperature a, divided by the limit at the reference temperature b, equals −1/(f − b). -/
theorem lower_limit_slope_relative_to_reference_limit (a b f Cm qf : ℝ) (ha : 0 < a) (hb : 0 < b) (hf : 0 < f) (hCm : 0 < Cm) (hqf : 0 < qf)
    (hne : Cm * (f - b) / qf ≠ 0) (hne1 : f - b ≠ 0) :
    deriv (fun a ↦ Cm * (f - a) / qf) a / (Cm * (f - b) / qf) = (-1) / (f - b) := by
  have hder : HasDerivAt (fun a ↦ Cm * (f - a) / qf) _ a :=
    (((hasDerivAt_id' _).const_sub f).const_mul Cm).div_const qf
  rw [hder.deriv]
  field_simp

end TemperatureDependenceOfTheLowerFlammability
